import Mathlib

/-!
# Slow switching: equilibrium derivatives for soft-core methane in water, and a path of constant dissipation

Methane is modelled as a fixed penetrable sphere of radius R centred in a spherical cell of radius 2R, and water as independent particles. A particle has energy bs·(1 − lam), in units of k_BT, inside this core and zero outside; bs is the core height and lam the switching parameter (0 coupled, 1 decoupled). The core's Boltzmann factor is w = exp(−bs·(1 − lam)). The outer shell has 7 times the core's volume, so the equilibrium core probability is pin = w/(w + 7). C is the equilibrium probability of lying within distance r of the centre, and y = r/R.

With several slowly switched parameters, the leading-order dissipated power is the squared speed in the friction metric. One theorem uses a separate example metric, with parameters q1, q2, time t and path constant a.
-/

open Real

namespace SlowSwitchingEquilibriumDerivativesForSoft

/-- The free energy per particle, −ln(w + 7) in units of k_BT and up to a constant, has derivative −bs·pin with respect to lam. This is the equilibrium mean of the lam-derivative of the particle's energy. -/
theorem free_energy_derivative_eq_mean_energy_derivative (lam bs pin : ℝ) (hlam : 0 < lam) (hbs : 0 < bs)
    (epin : pin = exp ((-bs) * (1 - lam)) / (exp ((-bs) * (1 - lam)) + 7)) :
    deriv (fun lam ↦ -log (exp ((-bs) * (1 - lam)) + 7)) lam = (-bs) * pin := by
  subst epin
  have hder : HasDerivAt (fun lam ↦ -log (exp ((-bs) * (1 - lam)) + 7)) _ lam :=
    (((((hasDerivAt_id' _).const_sub 1).const_mul (-bs)).exp.add_const 7).log (by positivity)).fun_neg
  rw [hder.deriv]
  ring

/-- The derivative of the core probability pin with respect to lam is −(−bs + bs·pin)·pin. The bracket is the lam-derivative of the energy inside the core, −bs, minus its equilibrium mean, −bs·pin. -/
theorem core_probability_derivative_eq_neg_fluctuation_mul_probability (lam bs pin : ℝ) (hlam : 0 < lam) (hbs : 0 < bs)
    (epin : pin = exp ((-bs) * (1 - lam)) / (exp ((-bs) * (1 - lam)) + 7)) :
    deriv (fun lam ↦ exp ((-bs) * (1 - lam)) / (exp ((-bs) * (1 - lam)) + 7)) lam = (-((-bs) + bs * pin)) * pin := by
  subst epin
  have hder : HasDerivAt (fun lam ↦ exp ((-bs) * (1 - lam)) / (exp ((-bs) * (1 - lam)) + 7)) _ lam :=
    (((hasDerivAt_id' _).const_sub 1).const_mul (-bs)).exp.fun_div ((((hasDerivAt_id' _).const_sub 1).const_mul (-bs)).exp.add_const 7) (by positivity)
  rw [hder.deriv]
  field_simp
  ring

/-- In the example metric ζ₁₁ = 1 + q2², ζ₁₂ = q1·q2, ζ₂₂ = q1², the path q1 = 1 + t, q2 = a·t/(1 + t) with a > 0 has the constant squared speed 1 + a² for t > 0. -/
theorem example_path_has_constant_squared_speed (t a q1 q2 : ℝ) (ht : 0 < t) (ha : 0 < a) (eq1 : q1 = 1 + t) (eq2 : q2 = a * t / (1 + t)) :
    (1 + q2 ^ 2) * (deriv (fun t ↦ 1 + t) t) ^ 2 + 2 * (q1 * q2) * deriv (fun t ↦ 1 + t) t * deriv (fun t ↦ a * t / (1 + t)) t + q1 ^ 2 * (deriv (fun t ↦ a * t / (1 + t)) t) ^ 2 = 1 + a ^ 2 := by
  subst eq2 eq1
  have hder1 : HasDerivAt (fun t ↦ 1 + t) _ t :=
    (hasDerivAt_id' _).const_add 1
  have hder2 : HasDerivAt (fun t ↦ a * t / (1 + t)) _ t :=
    ((hasDerivAt_id' _).const_mul a).fun_div ((hasDerivAt_id' _).const_add 1) (by positivity)
  rw [hder1.deriv, hder2.deriv]
  field_simp
  ring

/-- The expression for the cumulative probability inside the core, C = w·y³/(w + 7), has derivative 7y³/(w + 7)² with respect to the Boltzmann factor w. -/
theorem cumulative_probability_derivative_inside_core (y w : ℝ) (hy : 0 < y) (hw : 0 < w) :
    deriv (fun w ↦ w * y ^ 3 / (w + 7)) w = 7 * y ^ 3 / (w + 7) ^ 2 := by
  have hder : HasDerivAt (fun w ↦ w * y ^ 3 / (w + 7)) _ w :=
    ((hasDerivAt_id' _).mul_const (y ^ 3)).fun_div ((hasDerivAt_id' _).add_const 7) (by positivity)
  rw [hder.deriv]
  ring

/-- The expression for the cumulative probability in the outer shell, C = (w + y³ − 1)/(w + 7), has derivative (8 − y³)/(w + 7)² with respect to the Boltzmann factor w. -/
theorem cumulative_probability_derivative_outside_core (y w : ℝ) (hy : 0 < y) (hw : 0 < w) :
    deriv (fun w ↦ (w + y ^ 3 - 1) / (w + 7)) w = (8 - y ^ 3) / (w + 7) ^ 2 := by
  have hder : HasDerivAt (fun w ↦ (w + y ^ 3 - 1) / (w + 7)) _ w :=
    (((hasDerivAt_id' _).add_const (y ^ 3)).sub_const 1).fun_div ((hasDerivAt_id' _).add_const 7) (by positivity)
  rw [hder.deriv]
  ring

end SlowSwitchingEquilibriumDerivativesForSoft
